import Mathlib

/-!
# Wall scatter, centre and width of etched trenches

Plasma-etched trenches are each cut horizontally at the floor, which gives the positions L of the left wall and R of the right wall on one axis. The centre is (L + R)/2 and the width is R − L. For a single trench, dc is the deviation of the centre from its average over the trenches, and dw is the deviation of the width from its average. The left wall then deviates from its own average by dc − dw/2 and the right wall by dc + dw/2. A is the variance of the centre and B the variance of the width, both positive; the sum of the two wall variances is 2A + B/2. The length a > 0 belongs to a sample of two trenches: in one, centre and width both lie a above their sample averages, in the other both lie a below.
-/

open Real

namespace WallScatterCentreAndWidthOf

/-- For a single trench, the squared deviations of the left and right walls add up to twice the squared centre deviation plus half the squared width deviation. -/
theorem sum_of_squared_wall_deviations (dc dw : ℝ) :
    (dc - dw / 2) ^ 2 + (dc + dw / 2) ^ 2 = 2 * dc ^ 2 + dw ^ 2 / 2 := by
  ring

/-- For a single trench, the squared deviation of the right wall minus that of the left wall is twice the product of the centre and width deviations. -/
theorem difference_of_squared_wall_deviations (dc dw : ℝ) :
    (dc + dw / 2) ^ 2 - (dc - dw / 2) ^ 2 = 2 * dc * dw := by
  ring

/-- The square of the wall variance sum 2A + B/2, minus four times the product of the centre variance A and the width variance B, equals the square of 2A − B/2. -/
theorem wall_variance_sum_sq_sub_four_mul_variances (A B : ℝ) (hA : 0 < A) (hB : 0 < B) :
    (2 * A + B / 2) ^ 2 - 4 * A * B = (2 * A - B / 2) ^ 2 := by
  ring

/-- In the sample of two trenches, the variance of the right wall minus that of the left wall is 2a², with both variances taken with divisor 2. -/
theorem two_trench_wall_variance_difference (a : ℝ) (ha : 0 < a) :
    ((a + a / 2) ^ 2 + ((-a) - a / 2) ^ 2) / 2 - ((a - a / 2) ^ 2 + ((-a) + a / 2) ^ 2) / 2 = 2 * a ^ 2 := by
  ring

end WallScatterCentreAndWidthOf
